import Mathlib

/-!
# Spherical Bessel derivatives for the exchange energy of the uniform electron gas

In a uniform electron gas, the electrons of spin σ fill a sphere of plane waves of radius k_σ, with density n_σ = k_σ³/(6π²). Their one-particle density matrix at two points a distance s apart is 3n_σ j₁(y)/y, where y = k_σ s is the dimensionless separation. Their exchange energy per volume is therefore proportional to the integral of j₁(y)²/y from 0 to ∞. The theorems prove the derivative identities that supply an antiderivative for this integrand.

Throughout, y is real and positive, and derivatives are taken with respect to y. J0 is the value of the spherical Bessel function j₀(y) = (sin y)/y, and J1 is the value of the spherical Bessel function j₁(y) = (sin y − y cos y)/y².
-/

open Real

namespace SphericalBesselDerivativesForTheExchange

/-- For y > 0, the spherical Bessel function j₀(y) = (sin y)/y has derivative −j₁(y). -/
theorem deriv_j0_eq_neg_j1 (y J1 : ℝ) (hy : 0 < y) (eJ1 : J1 = (sin y - y * cos y) / y ^ 2) :
    deriv (fun y ↦ sin y / y) y = -J1 := by
  subst eJ1
  have hder : HasDerivAt (fun y ↦ sin y / y) _ y :=
    (hasDerivAt_id' _).sin.fun_div (hasDerivAt_id' _) (by positivity)
  rw [hder.deriv]
  ring

/-- For y > 0, the spherical Bessel function j₁(y) = (sin y − y cos y)/y² has derivative j₀(y) − 2j₁(y)/y. -/
theorem deriv_j1_eq_j0_sub_two_j1_div_y (y J0 J1 : ℝ) (hy : 0 < y) (eJ0 : J0 = sin y / y)
    (eJ1 : J1 = (sin y - y * cos y) / y ^ 2) :
    deriv (fun y ↦ (sin y - y * cos y) / y ^ 2) y = J0 - 2 * J1 / y := by
  subst eJ1 eJ0
  have hder : HasDerivAt (fun y ↦ (sin y - y * cos y) / y ^ 2) _ y :=
    ((hasDerivAt_id' _).sin.fun_sub ((hasDerivAt_id' _).fun_mul (hasDerivAt_id' _).cos)).fun_div ((hasDerivAt_id' _).fun_pow 2) (by positivity)
  rw [hder.deriv]
  field_simp
  ring

/-- For y > 0, the derivative of j₀(y)² + j₁(y)² is −4j₁(y)²/y, which is −4 times the integrand of the exchange integral. -/
theorem deriv_j0_sq_add_j1_sq_eq_neg_four_j1_sq_div_y (y J1 : ℝ) (hy : 0 < y) (eJ1 : J1 = (sin y - y * cos y) / y ^ 2) :
    deriv (fun y ↦ (sin y / y) ^ 2 + ((sin y - y * cos y) / y ^ 2) ^ 2) y = (-4) * J1 ^ 2 / y := by
  subst eJ1
  have hder : HasDerivAt (fun y ↦ (sin y / y) ^ 2 + ((sin y - y * cos y) / y ^ 2) ^ 2) _ y :=
    (((hasDerivAt_id' _).sin.fun_div (hasDerivAt_id' _) (by positivity)).fun_pow 2).fun_add ((((hasDerivAt_id' _).sin.fun_sub ((hasDerivAt_id' _).fun_mul (hasDerivAt_id' _).cos)).fun_div ((hasDerivAt_id' _).fun_pow 2) (by positivity)).fun_pow 2)
  rw [hder.deriv]
  grind

end SphericalBesselDerivativesForTheExchange
